import Mathlib

/-!
# Reading a Wannier diagram: gap labels and error propagation

Lattice electrons with filling ρ and f flux quanta per cell are taken to obey ρ = Cf+s in a gap, with integer s and Hall conductance Ce²/h. Each gap traces a line V = V₀+kCB+us in gate voltage V and field B. Gaps a, b, c have (C,s) = (2,0), (−2,0), (2,−4); gap d has trial value C = −1. Independent errors add in quadrature, weighted by partial derivatives.

In the slope theorem, xa and xb are the slopes dV/dB of gap a and another gap. In the intercept theorem, xa and xb are one gap's voltages at fields b1 and b2; xc is the zero-field neutrality voltage. Elsewhere xa, xb, xc, xd are the voltages of gaps a–d at the mean field Bₘ. The factor z rescales the fields, making the lattice period proportional to 1/√z; jj parametrizes pairs (C,s).
-/

open Real

namespace ReadingAWannierDiagramGapLabels

/-- For positive slopes, the squared partial derivatives of the Hall number C = 2·xb/xa with respect to xa and xb sum to (4 + C²)/xa². -/
theorem slope_ratio_squared_sensitivities (xa xb : ℝ) (hxa : 0 < xa) (hxb : 0 < xb) :
    (deriv (fun xa ↦ 2 * xb / xa) xa) ^ 2 + (deriv (fun xb ↦ 2 * xb / xa) xb) ^ 2 = (4 + (2 * xb / xa) ^ 2) / xa ^ 2 := by
  have hder1 : HasDerivAt (fun xa ↦ 2 * xb / xa) _ xa :=
    (hasDerivAt_const _ (2 * xb)).fun_div (hasDerivAt_id' _) (by positivity)
  have hder2 : HasDerivAt (fun xb ↦ 2 * xb / xa) _ xb :=
    ((hasDerivAt_id' _).const_mul 2).div_const xa
  rw [hder1.deriv, hder2.deriv]
  ring

/-- For positive voltages and distinct positive fields, take the zero-field intercept measured from neutrality, W = (b2·xa − b1·xb)/(b2 − b1) − xc. Its squared partial derivatives with respect to the three voltages sum to 1 + (b1² + b2²)/(b2 − b1)². -/
theorem intercept_squared_sensitivities (xa xb xc b1 b2 : ℝ) (hxa : 0 < xa) (hxb : 0 < xb) (hxc : 0 < xc) (hb1 : 0 < b1)
    (hb2 : 0 < b2) (hne : b2 - b1 ≠ 0) (hne1 : (b2 - b1) ^ 2 ≠ 0) :
    (deriv (fun xa ↦ (b2 * xa - b1 * xb) / (b2 - b1) - xc) xa) ^ 2 + (deriv (fun xb ↦ (b2 * xa - b1 * xb) / (b2 - b1) - xc) xb) ^ 2 + (deriv (fun xc ↦ (b2 * xa - b1 * xb) / (b2 - b1) - xc) xc) ^ 2 = 1 + (b1 ^ 2 + b2 ^ 2) / (b2 - b1) ^ 2 := by
  have hder1 : HasDerivAt (fun xa ↦ (b2 * xa - b1 * xb) / (b2 - b1) - xc) _ xa :=
    ((((hasDerivAt_id' _).const_mul b2).sub_const (b1 * xb)).div_const (b2 - b1)).sub_const xc
  have hder2 : HasDerivAt (fun xb ↦ (b2 * xa - b1 * xb) / (b2 - b1) - xc) _ xb :=
    ((((hasDerivAt_id' _).const_mul b1).const_sub (b2 * xa)).div_const (b2 - b1)).sub_const xc
  have hder3 : HasDerivAt (fun xc ↦ (b2 * xa - b1 * xb) / (b2 - b1) - xc) _ xc :=
    (hasDerivAt_id' _).const_sub ((b2 * xa - b1 * xb) / (b2 - b1))
  rw [hder1.deriv, hder2.deriv, hder3.deriv]
  field_simp
  ring

/-- Take r = (xa − xc)/(xa − xb), the field of one flux quantum per cell in units of Bₘ. For positive voltages with xa ≠ xb, its squared partial derivatives with respect to the three voltages sum to ((1 − r)² + r² + 1)/(xa − xb)². -/
theorem flux_quantum_field_ratio_squared_sensitivities (xa xb xc : ℝ) (hxa : 0 < xa) (hxb : 0 < xb) (hxc : 0 < xc) (hne : xa - xb ≠ 0)
    (hne1 : (xa - xb) ^ 2 ≠ 0) :
    (deriv (fun xa ↦ (xa - xc) / (xa - xb)) xa) ^ 2 + (deriv (fun xb ↦ (xa - xc) / (xa - xb)) xb) ^ 2 + (deriv (fun xc ↦ (xa - xc) / (xa - xb)) xc) ^ 2 = ((1 - (xa - xc) / (xa - xb)) ^ 2 + ((xa - xc) / (xa - xb)) ^ 2 + 1) / (xa - xb) ^ 2 := by
  have hder1 : HasDerivAt (fun xa ↦ (xa - xc) / (xa - xb)) _ xa :=
    ((hasDerivAt_id' _).sub_const xc).fun_div ((hasDerivAt_id' _).sub_const xb) hne
  have hder2 : HasDerivAt (fun xb ↦ (xa - xc) / (xa - xb)) _ xb :=
    (hasDerivAt_const _ (xa - xc)).fun_div ((hasDerivAt_id' _).const_sub xa) hne
  have hder3 : HasDerivAt (fun xc ↦ (xa - xc) / (xa - xb)) _ xc :=
    ((hasDerivAt_id' _).const_sub xa).div_const (xa - xb)
  rw [hder1.deriv, hder2.deriv, hder3.deriv]
  field_simp
  ring

/-- For a field scale factor z > 0, the logarithm of the factor 1/√z that multiplies the lattice period has derivative −1/(2z) with respect to z. -/
theorem log_period_derivative_in_field_scale (z : ℝ) (hz : 0 < z) :
    deriv (fun z ↦ log (1 / √z)) z = (-1) / (2 * z) := by
  have hder : HasDerivAt (fun z ↦ log (1 / √z)) _ z :=
    ((hasDerivAt_const _ 1).fun_div ((hasDerivAt_id' _).sqrt (by positivity)) (by positivity)).log (by positivity)
  rw [hder.deriv]
  field_simp
  rw [Real.sq_sqrt (by positivity)]
  ring

/-- With V₀ = (xa + xb)/2, kBₘ = (xa − xb)/4 and u = (xa − xc)/4, the label s = (xd − V₀ + kBₘ)/u of gap d equals (4·xd − xa − 3·xb)/(xa − xc), for positive voltages with xa ≠ xc. -/
theorem gap_d_label_from_mean_voltages (xa xb xc xd : ℝ) (hxa : 0 < xa) (hxb : 0 < xb) (hxc : 0 < xc) (hxd : 0 < xd)
    (hne : (xa - xc) / 4 ≠ 0) (hne1 : xa - xc ≠ 0) :
    (xd - (xa + xb) / 2 + (xa - xb) / 4) / ((xa - xc) / 4) = (4 * xd - xa - 3 * xb) / (xa - xc) := by
  field_simp
  ring

/-- For every positive real jj, the values C = 2 + 6·jj and s = −4 − 5·jj satisfy 5C + 6s = −14, which is the constraint ρ = Cf + s at f = 5/6 and ρ = −7/3, multiplied by 6. -/
theorem label_family_solves_constraint_at_flux_five_sixths (jj : ℝ) (hjj : 0 < jj) :
    5 * (2 + 6 * jj) + 6 * ((-4) - 5 * jj) = -14 := by
  ring

end ReadingAWannierDiagramGapLabels
